import Mathlib

/-!
# Silicon demand and hydrogen yield in atomic layer deposition from a metal hexafluoride and a silane

In one steady cycle of atomic layer deposition, a hexafluoride MF₆ and an open-chain silane deposit the metal M. The solid gains only metal. The only gaseous products are H₂ and fluorosilanes SiH₄₋ⱼFⱼ (j = 0,…,4); no HF forms.

U0, U1, U2, U3, U4 are the numbers of fluorosilane molecules released with j = 0,…,4, all five assumed positive. Utot is their sum. Fout and Hout count the fluorine and hydrogen atoms in these fluorosilanes, and bmix = Fout/Utot is their mean number of fluorine atoms per silicon atom. hh is the number of hydrogen atoms per silicon atom in the reactant silane.

Conservation of atoms is a premise. It means that the cycle deposits Fout/6 metal atoms, consumes Utot silicon atoms and releases (hh·Utot − Hout)/2 molecules of H₂. The theorems are algebraic identities for these counts.
-/

open Real

namespace SiliconDemandAndHydrogenYieldIn

/-- A mixture of Utot fluorosilane molecules with mean fluorine content bmix contains (4 − bmix)·Utot hydrogen atoms. -/
theorem hydrogen_in_fluorosilanes_from_mean_fluorine_content (U0 U1 U2 U3 U4 Hout Utot Fout bmix : ℝ) (hU0 : 0 < U0) (hU1 : 0 < U1) (hU2 : 0 < U2)
    (hU3 : 0 < U3) (hU4 : 0 < U4) (eHout : Hout = 4 * U0 + 3 * U1 + 2 * U2 + U3)
    (eUtot : Utot = U0 + U1 + U2 + U3 + U4) (eFout : Fout = U1 + 2 * U2 + 3 * U3 + 4 * U4)
    (ebmix : bmix = Fout / Utot) :
    Hout = (4 - bmix) * Utot := by
  subst ebmix eFout eUtot eHout
  field_simp
  ring

/-- The ratio of the Utot silicon atoms consumed to the Fout/6 metal atoms deposited equals 6/bmix. -/
theorem silicon_atoms_per_metal_atom (U0 U1 U2 U3 U4 Fout Utot bmix : ℝ) (hU0 : 0 < U0) (hU1 : 0 < U1) (hU2 : 0 < U2)
    (hU3 : 0 < U3) (hU4 : 0 < U4) (eFout : Fout = U1 + 2 * U2 + 3 * U3 + 4 * U4)
    (eUtot : Utot = U0 + U1 + U2 + U3 + U4) (ebmix : bmix = Fout / Utot) :
    Utot / (Fout / 6) = 6 / bmix := by
  subst ebmix eUtot eFout
  field_simp

/-- The ratio of the (hh·Utot − Hout)/2 molecules of H₂ released to the Fout/6 metal atoms deposited equals 3(hh − 4 + bmix)/bmix. -/
theorem hydrogen_molecules_per_metal_atom (hh U0 U1 U2 U3 U4 Fout Hout Utot bmix : ℝ) (hhh : 0 < hh) (hU0 : 0 < U0) (hU1 : 0 < U1)
    (hU2 : 0 < U2) (hU3 : 0 < U3) (hU4 : 0 < U4)
    (eFout : Fout = U1 + 2 * U2 + 3 * U3 + 4 * U4)
    (eHout : Hout = 4 * U0 + 3 * U1 + 2 * U2 + U3) (eUtot : Utot = U0 + U1 + U2 + U3 + U4)
    (ebmix : bmix = Fout / Utot) :
    (hh * Utot - Hout) / 2 / (Fout / 6) = 3 * (hh - 4 + bmix) / bmix := by
  subst ebmix eUtot eHout eFout
  field_simp
  ring

end SiliconDemandAndHydrogenYieldIn
